import Mathlib

/-!
# Pulling an elastic pillar out of a rigid hole against Coulomb friction

An isotropic, linearly elastic, slightly oversized cylindrical pillar is pulled from a rigid hole against Coulomb friction. The axial gradient of shear stress is dropped from radial equilibrium. Tension is positive.

Es is Young's modulus, ns Poisson's ratio, ks = ns/(1−ns), ms the friction coefficient, ds the diameter, rr the distance from the axis, zz the distance from the free tip. sx is the section-mean axial stress; sg and pz are that stress and the wall pressure during sliding. ps is the wall pressure at zero axial stress (in the hydrostatic theorem, the hydrostatic pressure). lsym and ls denote the relief length ds/(4·ms·ks); si is the limiting stress ps/ks. In the Hooke's law theorem ss is the interference (unstressed radius (1+ss)·ds/2); in the displacement theorem it is the distance from the slip front towards the loaded base.
-/

open Real

namespace PullingAnElasticPillarOutOf

/-- With the wall pressure p = Es·ss/(1−ns) − ks·sx and the mean sum of radial and hoop stresses equal to −2p, the section-averaged transverse Hooke's law (1−ns)·(−2p) − 2·ns·sx = −2·Es·ss holds. -/
theorem wall_pressure_satisfies_transverse_hooke_law (Es sx ss ns ks : ℝ) (hEs : 0 < Es) (hsx : 0 < sx) (hss : 0 < ss) (hns : 0 < ns)
    (hne : 1 - ns ≠ 0) (eks : ks = ns / (1 - ns)) :
    (1 - ns) * ((-2) * (Es * ss / (1 - ns) - ks * sx)) - 2 * ns * sx = (-2) * Es * ss := by
  subst eks
  field_simp
  ring

/-- For a hydrostatic state with wall pressure ps and axial stress −ps, the corresponding wall pressure at zero axial stress, ps − ks·ps, equals ps·(1−2·ns)/(1−ns). -/
theorem residual_pressure_from_hydrostatic_state (ps ns ks : ℝ) (hps : 0 < ps) (hns : 0 < ns) (hne : 1 - ns ≠ 0)
    (eks : ks = ns / (1 - ns)) :
    ps - ks * ps = ps * (1 - 2 * ns) / (1 - ns) := by
  subst eks
  field_simp
  ring

/-- The sliding stress profile sg = ps·(1−ns)/ns·[1 − exp(−4·ms·ns·zz/((1−ns)·ds))] satisfies the axial force balance d(sg)/d(zz) = 4τ/ds, with the Coulomb friction τ = ms·(ps − ks·sg). -/
theorem sliding_stress_satisfies_axial_balance (zz ds ms ps ns ks sg : ℝ) (hzz : 0 < zz) (hds : 0 < ds) (hms : 0 < ms) (hps : 0 < ps)
    (hns : 0 < ns) (hne : 1 - ns ≠ 0) (hne1 : (1 - ns) * ds ≠ 0) (eks : ks = ns / (1 - ns))
    (esg : sg = ps * (1 - ns) / ns * (1 - exp ((-4) * ms * ns * zz / ((1 - ns) * ds)))) :
    deriv (fun zz ↦ ps * (1 - ns) / ns * (1 - exp ((-4) * ms * ns * zz / ((1 - ns) * ds)))) zz = 4 * ms * (ps - ks * sg) / ds := by
  subst esg eks
  have hder : HasDerivAt (fun zz ↦ ps * (1 - ns) / ns * (1 - exp ((-4) * ms * ns * zz / ((1 - ns) * ds)))) _ zz :=
    ((((hasDerivAt_id' _).const_mul ((-4) * ms * ns)).div_const ((1 - ns) * ds)).exp.const_sub 1).const_mul (ps * (1 - ns) / ns)
  rw [hder.deriv]
  field_simp
  ring

/-- The sliding stress profile is zero at the free tip, zz = 0. -/
theorem sliding_stress_vanishes_at_tip (ds ms ps ns : ℝ) (hds : 0 < ds) (hms : 0 < ms) (hps : 0 < ps) (hns : 0 < ns)
    (hne : (1 - ns) * ds ≠ 0) :
    ps * (1 - ns) / ns * (1 - exp ((-4) * ms * ns * 0 / ((1 - ns) * ds))) = 0 := by
  norm_num

/-- For the sliding stress profile, the wall pressure ps − ks·sg equals ps·exp(−zz/lsym): it decays from the tip over the relief length. -/
theorem sliding_wall_pressure_decays_exponentially (zz ds ms ps ns ks lsym pz sg : ℝ) (hzz : 0 < zz) (hds : 0 < ds) (hms : 0 < ms)
    (hps : 0 < ps) (hns : 0 < ns) (hne : 1 - ns ≠ 0) (hne1 : 4 * ms * ks ≠ 0)
    (hne2 : lsym ≠ 0) (hne3 : (1 - ns) * ds ≠ 0) (eks : ks = ns / (1 - ns))
    (elsym : lsym = ds / (4 * ms * ks)) (epz : pz = ps * exp ((-zz) / lsym))
    (esg : sg = ps * (1 - ns) / ns * (1 - exp ((-4) * ms * ns * zz / ((1 - ns) * ds)))) :
    ps - ks * sg = pz := by
  subst esg epz elsym eks
  field_simp
  ring

/-- The sliding stress profile, taken uniform over each section, and the shear stress σ_rz = −ms·pz·rr/(ds/2), with pz = ps·exp(−zz/lsym), satisfy local axial equilibrium for rr > 0: d(sg)/d(zz) = −(1/rr)·∂(rr·σ_rz)/∂(rr). -/
theorem linear_shear_stress_satisfies_local_axial_equilibrium (zz rr ds ms ps ns : ℝ) (hzz : 0 < zz) (hrr : 0 < rr) (hds : 0 < ds) (hms : 0 < ms)
    (hps : 0 < ps) (hns : 0 < ns) (hne : (1 - ns) * ds ≠ 0)
    (hne1 : ds / (4 * ms * (ns / (1 - ns))) ≠ 0) (hne2 : 4 * ms * (ns / (1 - ns)) ≠ 0)
    (hne3 : 1 - ns ≠ 0) :
    deriv (fun zz ↦ ps * (1 - ns) / ns * (1 - exp ((-4) * ms * ns * zz / ((1 - ns) * ds)))) zz = (-deriv (fun rr ↦ rr * ((-ms) * (ps * exp ((-zz) / (ds / (4 * ms * (ns / (1 - ns)))))) * rr / (ds / 2))) rr) / rr := by
  have hder1 : HasDerivAt (fun zz ↦ ps * (1 - ns) / ns * (1 - exp ((-4) * ms * ns * zz / ((1 - ns) * ds)))) _ zz :=
    ((((hasDerivAt_id' _).const_mul ((-4) * ms * ns)).div_const ((1 - ns) * ds)).exp.const_sub 1).const_mul (ps * (1 - ns) / ns)
  have hder2 : HasDerivAt (fun rr ↦ rr * ((-ms) * (ps * exp ((-zz) / (ds / (4 * ms * (ns / (1 - ns)))))) * rr / (ds / 2))) _ rr :=
    (hasDerivAt_id' _).fun_mul (((hasDerivAt_id' _).const_mul ((-ms) * (ps * exp ((-zz) / (ds / (4 * ms * (ns / (1 - ns)))))))).div_const (ds / 2))
  rw [hder1.deriv, hder2.deriv]
  field_simp
  ring

/-- The axial compliance of the pillar confined by the wall, 1/M = (1 − 2·ns·ks)/Es, equals (1+ns)·(1−2·ns)/(Es·(1−ns)). -/
theorem confined_axial_compliance_closed_form (Es ns ks : ℝ) (hEs : 0 < Es) (hns : 0 < ns) (hne : 1 - ns ≠ 0)
    (hne1 : Es * (1 - ns) ≠ 0) (eks : ks = ns / (1 - ns)) :
    (1 - 2 * ns * ks) / Es = (1 + ns) * (1 - 2 * ns) / (Es * (1 - ns)) := by
  subst eks
  field_simp
  ring

/-- In the slipping zone, the axial displacement multiplied by the confined modulus M is given by si·[ss − ls·(1 − exp(−ss/ls))]. The derivative of this expression with respect to ss equals the axial stress there, si·(1 − exp(−ss/ls)). -/
theorem slip_zone_displacement_derivative_equals_stress (ls si ss : ℝ) (hls : 0 < ls) (hsi : 0 < si) (hss : 0 < ss) :
    deriv (fun ss ↦ si * (ss - ls * (1 - exp ((-ss) / ls)))) ss = si * (1 - exp ((-ss) / ls)) := by
  have hder : HasDerivAt (fun ss ↦ si * (ss - ls * (1 - exp ((-ss) / ls)))) _ ss :=
    ((hasDerivAt_id' _).fun_sub ((((hasDerivAt_id' _).fun_neg.div_const ls).exp.const_sub 1).const_mul ls)).const_mul si
  rw [hder.deriv]
  field_simp

end PullingAnElasticPillarOutOf
